import Mathlib

/-!
# Relaxation parameters from three excitation rates by detailed balance

Maxwellian electrons at temperature θ (energy units) excite and relax a molecule with two equally weighted levels, Δ apart. Detailed balance gives the rate ratio k↑/k↓ = exp(−Δ/θ). The relaxation cross section at energy ε is assumed to be σ↓ ∝ ε^s, s > −2, so k↓ ∝ θ^(s+1/2).

Write Ks = k↓(θ₃), xs = exp(−Δ/θ₃) and rs = 2^(s+1/2), all positive. The excitation rate coefficients at θ₃/4, θ₃/2 and θ₃ are then k₁ = Ks·xs⁴/rs², k₂ = Ks·xs²/rs and k₃ = Ks·xs.

Relative errors δ₁, δ₂, δ₃ in these rates change the inferred ln σ↓(ε), to first order, by −(1+qs)δ₁ + (2+3qs)δ₂ − 2qs·δ₃, where qs = [ψ(s+2) + ln(θ₃/ε)]/ln 2 and ψ is the digamma function. For independent errors with common standard error η, the squared coefficients sum to the variance of ln σ↓ divided by η². These expressions are taken as given.
-/

open Real

namespace RelaxationParametersFromThreeExcitationRates

/-- The combination k₂²/k₁ of excitation rate coefficients equals Ks, the relaxation rate coefficient at θ₃. -/
theorem relaxation_rate_from_excitation_rates (Ks xs rs : ℝ) (hKs : 0 < Ks) (hxs : 0 < xs) (hrs : 0 < rs) :
    (Ks * xs ^ 2 / rs) ^ 2 / (Ks * xs ^ 4 / rs ^ 2) = Ks := by
  field_simp

/-- The combination k₂²/(k₁k₃) of excitation rate coefficients equals 1/xs, the inverse of the Boltzmann factor at θ₃. -/
theorem inverse_boltzmann_factor_from_excitation_rates (Ks xs rs : ℝ) (hKs : 0 < Ks) (hxs : 0 < xs) (hrs : 0 < rs) :
    (Ks * xs ^ 2 / rs) ^ 2 / (Ks * xs ^ 4 / rs ^ 2 * (Ks * xs)) = 1 / xs := by
  field_simp

/-- The combination k₁k₃²/k₂³ of excitation rate coefficients equals rs, the factor by which the relaxation rate coefficient changes when the temperature doubles. -/
theorem temperature_doubling_factor_from_excitation_rates (Ks xs rs : ℝ) (hKs : 0 < Ks) (hxs : 0 < xs) (hrs : 0 < rs) :
    Ks * xs ^ 4 / rs ^ 2 * (Ks * xs) ^ 2 / (Ks * xs ^ 2 / rs) ^ 3 = rs := by
  field_simp

/-- The squares of the coefficients of δ₁, δ₂ and δ₃ in the first-order error of ln σ↓ sum to 5 + 14qs + 14qs². -/
theorem sum_of_squared_cross_section_error_coefficients (qs : ℝ) :
    (1 + qs) ^ 2 + (2 + 3 * qs) ^ 2 + (2 * qs) ^ 2 = 5 + 14 * qs + 14 * qs ^ 2 := by
  ring

/-- The factor 5 + 14qs + 14qs², which multiplies η² in the first-order variance of ln σ↓, equals 3/2 + 14(qs + 1/2)². -/
theorem cross_section_variance_factor_completed_square (qs : ℝ) :
    5 + 14 * qs + 14 * qs ^ 2 = 3 / 2 + 14 * (qs + 1 / 2) ^ 2 := by
  ring

end RelaxationParametersFromThreeExcitationRates
